import Mathlib

/-!
# Nitrogen term intervals and spin exchange energy from Slater orbital exponents

Nitrogen's valence electrons are modelled in atomic units, with single configurations and identical orbitals for N and N⁺. The radial functions are Slater functions ∝ r·exp(−ζr); za is the 2s exponent, and zb and z both denote the 2p exponent.

The following are taken as given. The radial integrals are I₀(ζ) = 93ζ/256, I₁(ζ) = 185ζ/768 and I₂(ζ) = 45ζ/256. The 2s–2p exchange integral is k_sx = (1/3)(za·zb/m²)⁵·I₁(m), with m = (za+zb)/2; that between different real 2p orbitals is k_xy = (3/25)·I₂(z). The term intervals are A = E(³S)−E(⁵S) = 4k_sx in N⁺ 2s2p³ and B = E(²D)−E(⁴S) = 3k_xy in N 2s²2p³. The spin density Q of the ⁴S determinant (spin projection 3/2) contributes −¼Tr(QK[Q]) to the energy, where K[Q] is its exchange matrix and Tr(QK[Q]) = 3I₀(z)+(6/5)I₂(z).
-/

open Real

namespace NitrogenTermIntervalsAndSpinExchange

/-- For positive exponents, the expression 4k_sx for the ³S–⁵S interval of N⁺ equals (185/576)·zb·2⁹t⁵/(1+t)⁹, where t = za/zb is the ratio of the 2s exponent to the 2p exponent. -/
theorem triplet_quintet_interval_in_exponent_ratio (za zb : ℝ) (hza : 0 < za) (hzb : 0 < zb) :
    4 / 3 * (za * zb / ((za + zb) / 2) ^ 2) ^ 5 * 185 / 768 * (za + zb) / 2 = 185 / 576 * zb * (2 ^ 9 * (za / zb) ^ 5 / (1 + za / zb) ^ 9) := by
  field_simp
  ring

/-- The expression 3k_xy = 3·(3/25)·I₂(z) for the ²D–⁴S interval of N equals 81/1280 times the 2p exponent z. -/
theorem doublet_quartet_interval_linear_in_2p_exponent (z : ℝ) (hz : 0 < z) :
    3 * 3 / 25 * 45 / 256 * z = 81 / 1280 * z := by
  ring

/-- The expression (3I₀(z) + (6/5)I₂(z))/4, the magnitude of the negative spin-density term in the ⁴S energy, equals 333/1024 times the 2p exponent z. -/
theorem quartet_spin_term_magnitude_linear_in_2p_exponent (z : ℝ) (hz : 0 < z) :
    (3 * 93 / 256 * z + 6 / 5 * 45 / 256 * z) / 4 = 333 / 1024 * z := by
  ring

end NitrogenTermIntervalsAndSpinExchange
